import Mathlib

/-!
# Kinetic-energy variance of a harmonic system and compressibility of hard rods

Two classical models illustrate fluctuations in different ensembles.

First, N atoms have a potential energy made of M independent quadratic terms; a = 3N/2 and b = M/2. At fixed total energy E the mean kinetic energy is E·a/(a+b). In units of (k_BT)², the following are taken as given: the canonical variance of E is a+b, that of the kinetic energy is a, and the canonical average of the fixed-energy variance of the kinetic energy is ab/(a+b).

Second, hard rods of length σ lie on a line. The symbol n is the number density times σ, that is, the packing fraction. The equation of state Pσ/(k_BT) = n/(1−n), with pressure P and temperature T, is assumed. The reduced isothermal compressibility S₀ (number density times k_BT times isothermal compressibility) is the reciprocal of the derivative of n/(1−n) with respect to n.
-/

open Real

namespace KineticEnergyVarianceOfAHarmonic

/-- For positive a and b, the averaged fixed-energy variance of the kinetic energy, ab/(a+b), and the variance of its fixed-energy mean, (a/(a+b))²(a+b), add up to the canonical value a, all in units of (k_BT)². -/
theorem kinetic_variance_contributions_sum_to_canonical_value (a b : ℝ) (ha : 0 < a) (hb : 0 < b) :
    a * b / (a + b) + (a / (a + b)) ^ 2 * (a + b) = a := by
  field_simp
  ring

/-- At a packing fraction n > 0 with n ≠ 1, where the derivative of the reduced pressure n/(1−n) with respect to n is nonzero, the reciprocal S₀ of that derivative equals (1−n)². -/
theorem hard_rod_reduced_compressibility (n : ℝ) (hn : 0 < n) (hne : deriv (fun n ↦ n / (1 - n)) n ≠ 0) (hne1 : 1 - n ≠ 0) :
    1 / deriv (fun n ↦ n / (1 - n)) n = (1 - n) ^ 2 := by
  have hder : HasDerivAt (fun n ↦ n / (1 - n)) _ n :=
    (hasDerivAt_id' _).fun_div ((hasDerivAt_id' _).const_sub 1) hne1
  rw [hder.deriv]
  field_simp
  ring

end KineticEnergyVarianceOfAHarmonic
